import Mathlib

/-!
# Variance of the logarithm of the SiO/Cr flux ratio in flash evaporation: derivatives in the release rates

Equal composite grains of chromium and silicon monoxide land on a hot surface as a stationary Poisson process with mean rate f (grains per unit time). Each grain releases its SiO and its Cr exponentially in time, with rate constants a for SiO and b for Cr. Both vapours reach the film with constant collection factors and no delay. For small relative fluctuations of the two fluxes (f ≫ a and f ≫ b), the variance of the logarithm of the ratio of SiO flux to Cr flux is, to first order, σ² = (a − b)²/(2f(a + b)). This expression is taken as given here and differentiated with respect to each release rate, for positive a, b and f.
-/

open Real

namespace VarianceOfTheLogarithmOfThe

/-- The derivative of σ² = (a − b)²/(2f(a + b)) with respect to the SiO release rate a, at fixed b and f, is (a − b)(a + 3b)/(2f(a + b)²). -/
theorem deriv_log_flux_ratio_variance_wrt_sio_rate (a b f : ℝ) (ha : 0 < a) (hb : 0 < b) (hf : 0 < f) :
    deriv (fun a ↦ (a - b) ^ 2 / (2 * f * (a + b))) a = (a - b) * (a + 3 * b) / (2 * f * (a + b) ^ 2) := by
  have hder : HasDerivAt (fun a ↦ (a - b) ^ 2 / (2 * f * (a + b))) _ a :=
    (((hasDerivAt_id' _).sub_const b).fun_pow 2).fun_div (((hasDerivAt_id' _).add_const b).const_mul (2 * f)) (by positivity)
  rw [hder.deriv]
  field_simp
  ring

/-- The derivative of σ² = (a − b)²/(2f(a + b)) with respect to the Cr release rate b, at fixed a and f, is −(a − b)(3a + b)/(2f(a + b)²). -/
theorem deriv_log_flux_ratio_variance_wrt_cr_rate (a b f : ℝ) (ha : 0 < a) (hb : 0 < b) (hf : 0 < f) :
    deriv (fun b ↦ (a - b) ^ 2 / (2 * f * (a + b))) b = (-(a - b)) * (3 * a + b) / (2 * f * (a + b) ^ 2) := by
  have hder : HasDerivAt (fun b ↦ (a - b) ^ 2 / (2 * f * (a + b))) _ b :=
    (((hasDerivAt_id' _).const_sub a).fun_pow 2).fun_div (((hasDerivAt_id' _).const_add a).const_mul (2 * f)) (by positivity)
  rw [hder.deriv]
  field_simp
  ring

end VarianceOfTheLogarithmOfThe
